import Mathlib

/-!
# Degrees of rate control in a two-step surface reaction

Formic acid decomposes on gold in a two-step model: the gas reactant reversibly forms an intermediate on one free site, and the intermediate irreversibly gives CO₂ and H₂ and frees the site. g1 and g2 are the free energies of the transition states of steps 1 and 2, and gF is that of the intermediate. Each is measured from the gas reactant at its operating pressure plus a free site, divided by k_B·T, and assumed positive. rs is the steady-state turnover rate per site divided by k_B·T/h. Its form at finite coverage, rs = 1/(exp g1 + exp g2 + exp(g2 − gF)), is a premise. The degree of rate control of a transition state is −∂ln rs/∂g1 or −∂ln rs/∂g2, taken at fixed temperature with the other two free energies held constant.
-/

open Real

namespace DegreesOfRateControlInA

/-- The degree of rate control of the first transition state equals exp g1 times the reduced rate rs. -/
theorem rate_control_of_first_transition_state (g1 g2 gF rs : ℝ) (hg1 : 0 < g1) (hg2 : 0 < g2) (hgF : 0 < gF)
    (ers : rs = 1 / (exp g1 + exp g2 + exp (g2 - gF))) :
    -deriv (fun g1 ↦ log (1 / (exp g1 + exp g2 + exp (g2 - gF)))) g1 = exp g1 * rs := by
  subst ers
  have hder : HasDerivAt (fun g1 ↦ log (1 / (exp g1 + exp g2 + exp (g2 - gF)))) _ g1 :=
    ((hasDerivAt_const _ 1).fun_div (((hasDerivAt_id' _).exp.add_const (exp g2)).add_const (exp (g2 - gF))) (by positivity)).log (by positivity)
  rw [hder.deriv]
  field_simp
  ring

/-- The degree of rate control of the second transition state equals the sum of exp g2 and exp(g2 − gF), times the reduced rate rs. -/
theorem rate_control_of_second_transition_state (g1 g2 gF rs : ℝ) (hg1 : 0 < g1) (hg2 : 0 < g2) (hgF : 0 < gF)
    (ers : rs = 1 / (exp g1 + exp g2 + exp (g2 - gF))) :
    -deriv (fun g2 ↦ log (1 / (exp g1 + exp g2 + exp (g2 - gF)))) g2 = (exp g2 + exp (g2 - gF)) * rs := by
  subst ers
  have hder : HasDerivAt (fun g2 ↦ log (1 / (exp g1 + exp g2 + exp (g2 - gF)))) _ g2 :=
    ((hasDerivAt_const _ 1).fun_div (((hasDerivAt_id' _).exp.const_add (exp g1)).fun_add ((hasDerivAt_id' _).sub_const gF).exp) (by positivity)).log (by positivity)
  rw [hder.deriv]
  field_simp
  ring

end DegreesOfRateControlInA
